import Mathlib

/-!
# Autocatalytic etching of SiO₂ by HF in a sealed cell

HF etches SiO₂ in a sealed cell by the reaction SiO₂ + 4 HF → SiF₄ + 2 H₂O, without a reverse step. The water produced catalyses the etching. The gas is ideal, well mixed and at constant temperature, and holds all HF, H₂O and SiF₄. The exposed oxide area is constant and the oxide is not used up. The water pressure grows at a rate equal to q times the water pressure times the HF pressure, with constant q.

The initial pressures at time zero are a for water and b for HF; t is a later time. Ws = a + b/2 is the water pressure at which all HF would be consumed. At time t, ws is the water pressure given by a logistic formula, and hs = b − 2(ws − a) is the HF pressure from the stoichiometric balance. ls = 2·q·Ws is the decay rate of the ratio hs/(2·ws).
-/

open Real

namespace AutocatalyticEtchingOfSioByHf

/-- The time derivative of the logistic water pressure at time t equals the rate constant times the water pressure times the HF pressure, with the HF pressure taken from the stoichiometric balance. -/
theorem logistic_water_pressure_satisfies_rate_law (a b q t Ws ws hs : ℝ) (ha : 0 < a) (hb : 0 < b) (hq : 0 < q) (ht : 0 < t)
    (eWs : Ws = a + b / 2) (ews : ws = Ws / (1 + b / (2 * a) * exp ((-2) * q * Ws * t)))
    (ehs : hs = b - 2 * (ws - a)) :
    deriv (fun t ↦ (a + b / 2) / (1 + b / (2 * a) * exp ((-2) * q * (a + b / 2) * t))) t = q * ws * hs := by
  subst ehs ews eWs
  have hder : HasDerivAt (fun t ↦ (a + b / 2) / (1 + b / (2 * a) * exp ((-2) * q * (a + b / 2) * t))) _ t :=
    (hasDerivAt_const _ (a + b / 2)).fun_div ((((hasDerivAt_id' _).const_mul ((-2) * q * (a + b / 2))).exp.const_mul (b / (2 * a))).const_add 1) (by positivity)
  rw [hder.deriv]
  field_simp
  ring

/-- With the logistic water pressure, the stoichiometric balance gives the HF pressure as 2·Ws·B·exp(−ls·t) / (1 + B·exp(−ls·t)), where B = b/(2a). -/
theorem hf_pressure_explicit_in_time (a b q t Ws ws hs ls : ℝ) (ha : 0 < a) (hb : 0 < b) (hq : 0 < q) (ht : 0 < t)
    (eWs : Ws = a + b / 2) (ews : ws = Ws / (1 + b / (2 * a) * exp ((-2) * q * Ws * t)))
    (ehs : hs = b - 2 * (ws - a)) (els : ls = 2 * q * Ws) :
    hs = 2 * Ws * b / (2 * a) * exp ((-ls) * t) / (1 + b / (2 * a) * exp ((-ls) * t)) := by
  subst els ehs ews eWs
  field_simp
  ring

end AutocatalyticEtchingOfSioByHf
